import Mathlib

/-!
# Narrowing of a round hole as its wall is converted into salt

A vapour converts the wall of a round hole into a solid salt. The initial hole radius is a > 0, and the wall is consumed evenly to a thickness x > 0, so the solid surface lies at radius a + x. Each volume of consumed solid becomes al times that volume of salt. The constant ratio is al = 1 + u, where u > 0 is the relative volume gain.

The salt stays in its cross-section and forms a void-free ring attached to the receding wall. Its area is al times the consumed area π((a + x)² − a²). By this area balance, the squared radius of the remaining opening, up to closure, is (a + x)² − al·((a + x)² − a²). The theorems concern this expression.
-/

open Real

namespace NarrowingOfARoundHoleAs

/-- The squared open radius given by the area balance, (a + x)² − al·((a + x)² − a²), equals al·a² − (al − 1)(a + x)². -/
theorem open_radius_squared_rearranged (x a u al : ℝ) (hx : 0 < x) (ha : 0 < a) (hu : 0 < u) (eal : al = 1 + u) :
    (a + x) ^ 2 - al * ((a + x) ^ 2 - a ^ 2) = al * a ^ 2 - (al - 1) * (a + x) ^ 2 := by
  subst eal
  ring

/-- The derivative of the squared open radius with respect to the consumed thickness x is −2(al − 1)(a + x). -/
theorem deriv_open_radius_squared_wrt_consumed_thickness (x a u al : ℝ) (hx : 0 < x) (ha : 0 < a) (hu : 0 < u) (eal : al = 1 + u) :
    deriv (fun x ↦ (a + x) ^ 2 - (1 + u) * ((a + x) ^ 2 - a ^ 2)) x = (-2) * (al - 1) * (a + x) := by
  subst eal
  have hder : HasDerivAt (fun x ↦ (a + x) ^ 2 - (1 + u) * ((a + x) ^ 2 - a ^ 2)) _ x :=
    (((hasDerivAt_id' _).const_add a).fun_pow 2).fun_sub (((((hasDerivAt_id' _).const_add a).fun_pow 2).sub_const (a ^ 2)).const_mul (1 + u))
  rw [hder.deriv]
  ring

end NarrowingOfARoundHoleAs
